import Mathlib

/-!
# Gaussian exponent identities for erf-attenuated repulsion integrals

Two-electron integrals over Gaussian functions are considered in atomic units, with the Coulomb kernel 1/r split into erf(ωr)/r and erfc(ωr)/r. The symbol om is the attenuation parameter ω > 0, an inverse length. The symbols a, b > 0 are exponents of Gaussian primitives, x is one Cartesian coordinate of the electron, and Ax, Bx are that coordinate of the primitives' centres. Two orbital products form Gaussian clouds with exponents p and q, and rho > 0 is their reduced exponent ρ, with 1/ρ = 1/p + 1/q. With s = ω²/(ω² + ρ), the long-range integral is a Coulomb integral with the attenuated exponent ρ_ω = sρ = ρω²/(ω² + ρ). A normalised p function along x equals 2√a (x − Ax) times the normalised s function with the same exponent a and centre.
-/

open Real

namespace GaussianExponentIdentitiesForErfAttenuated

/-- In one coordinate, the sum a(x − Ax)² + b(x − Bx)² in the exponent of a product of two Gaussians equals a + b times the squared distance of x from the weighted centre (a·Ax + b·Bx)/(a + b), plus the constant ab(Ax − Bx)²/(a + b). -/
theorem gaussian_product_complete_square (a b x Ax Bx : ℝ) (ha : 0 < a) (hb : 0 < b) :
    a * (x - Ax) ^ 2 + b * (x - Bx) ^ 2 = (a + b) * (x - (a * Ax + b * Bx) / (a + b)) ^ 2 + a * b / (a + b) * (Ax - Bx) ^ 2 := by
  field_simp
  ring

/-- The attenuated exponent ρ_ω = ρω²/(ω² + ρ) equals (1 − s)ω², where s = ω²/(ω² + ρ). -/
theorem attenuated_exponent_eq_one_sub_s_mul_omega_sq (rho om : ℝ) (hrho : 0 < rho) (hom : 0 < om) :
    rho * om ^ 2 / (om ^ 2 + rho) = (1 - om ^ 2 / (om ^ 2 + rho)) * om ^ 2 := by
  field_simp
  ring

/-- The reciprocal of the attenuated exponent is a sum of reciprocals: 1/ρ_ω = 1/ρ + 1/ω². -/
theorem attenuated_exponent_reciprocal_sum (rho om : ℝ) (hrho : 0 < rho) (hom : 0 < om) :
    1 / (rho * om ^ 2 / (om ^ 2 + rho)) = 1 / rho + 1 / om ^ 2 := by
  field_simp

/-- The factor 2√a (x − Ax) exp(−2a(x − Ax)²) in the product of an s and a p function with the same centre and exponent a equals the derivative of exp(−2a(x − Ax)²) with respect to the centre coordinate Ax, divided by 2√a. -/
theorem sp_product_eq_scaled_centre_derivative (a x Ax : ℝ) (ha : 0 < a) :
    2 * √a * (x - Ax) * exp ((-2) * a * (x - Ax) ^ 2) = deriv (fun Ax ↦ exp ((-2) * a * (x - Ax) ^ 2)) Ax / (2 * √a) := by
  have hder : HasDerivAt (fun Ax ↦ exp ((-2) * a * (x - Ax) ^ 2)) _ Ax :=
    ((((hasDerivAt_id' _).const_sub x).fun_pow 2).const_mul ((-2) * a)).exp
  rw [hder.deriv]
  field_simp
  rw [Real.sq_sqrt (by positivity)]
  ring

end GaussianExponentIdentitiesForErfAttenuated
